import Mathlib

/-!
# First-order heating and cooling areas of a slab with temperature-dependent conductivity

A slab (thickness L, area A, constant volumetric heat capacity ρc) touches a cold plate on one face, is otherwise adiabatic, and is uniformly heated with power P. Its conductivity at temperature rise u is k₀(1−βu). Let r = L/(k₀A) and t₀ = ρcL²/k₀; ep is the small positive parameter ε = βPr.

The heating area is the time integral of the steady minus the current mean rise after switch-on, divided by P. The cooling area is the time integral of the mean rise after switch-off from steady state, divided by P.

The theorems check arithmetic on these premises: to first order in ε, in units of rt₀, each area is the steady-field term 2/15+ε/35 plus a transient term, (ε/2)(4−1)σ for heating and (ε/2)σ for cooling. Here σ = ∑λᵢ⁻⁸ = 17/630 sums over the modes λᵢ = (i+½)π, i ≥ 0.
-/

open Real

namespace FirstOrderHeatingAndCoolingAreas

/-- The first-order transient term of the heating area, (ε/2)(4−1)·17/630 in units of rt₀, equals 17ε/420. -/
theorem heating_transient_term_first_order (ep : ℝ) (hep : 0 < ep) :
    ep / 2 * (4 - 1) * 17 / 630 = 17 * ep / 420 := by
  ring

/-- The steady-field term 2/15 + ε/35 and the transient term 17ε/420 of the heating area add up to the constant-conductivity value 2/15 times (1 + 29ε/56), in units of rt₀. -/
theorem heating_area_first_order_sum (ep : ℝ) (hep : 0 < ep) :
    2 / 15 + ep / 35 + 17 * ep / 420 = 2 / 15 * (1 + 29 * ep / 56) := by
  ring

/-- The steady-field term 2/15 + ε/35 and the transient term (ε/2)·17/630 of the cooling area add up to the constant-conductivity value 2/15 times (1 + 53ε/168), in units of rt₀. -/
theorem cooling_area_first_order_sum (ep : ℝ) (hep : 0 < ep) :
    2 / 15 + ep / 35 + ep / 2 * 17 / 630 = 2 / 15 * (1 + 53 * ep / 168) := by
  ring

end FirstOrderHeatingAndCoolingAreas
